import Mathlib

/-!
# Slope of van de Hulst's extinction efficiency for a nonabsorbing sphere

A plane wave of wave number k in vacuum falls on a homogeneous, nonabsorbing sphere of radius a and real refractive index m. In the anomalous diffraction approximation (ka ≫ 1, |m − 1| ≪ 1), the extinction efficiency, which is the extinction cross section divided by πa², is given by van de Hulst's formula

Q_ext(ρ) = 2 − 4 sin ρ/ρ + 4(1 − cos ρ)/ρ².

This formula is taken as the starting point. The variable rho is ρ = 2ka(m − 1), the phase shift along a diameter relative to vacuum, here assumed positive. The symbol gf is the value at ρ of the auxiliary function

g(ρ) = 2ρ sin ρ − ρ² cos ρ − 2(1 − cos ρ).

The theorems give the two derivatives with respect to ρ that are used to locate the first maximum of the extinction.
-/

open Real

namespace SlopeOfVanDeHulstS

/-- For a phase shift ρ > 0, the derivative of van de Hulst's extinction efficiency with respect to ρ is 4g(ρ)/ρ³. -/
theorem extinction_efficiency_deriv_eq (rho gf : ℝ) (hrho : 0 < rho)
    (egf : gf = 2 * rho * sin rho - rho ^ 2 * cos rho - 2 * (1 - cos rho)) :
    deriv (fun rho ↦ 2 - 4 * sin rho / rho + 4 * (1 - cos rho) / rho ^ 2) rho = 4 * gf / rho ^ 3 := by
  subst egf
  have hder : HasDerivAt (fun rho ↦ 2 - 4 * sin rho / rho + 4 * (1 - cos rho) / rho ^ 2) _ rho :=
    ((((hasDerivAt_id' _).sin.const_mul 4).fun_div (hasDerivAt_id' _) (by positivity)).const_sub 2).fun_add ((((hasDerivAt_id' _).cos.const_sub 1).const_mul 4).fun_div ((hasDerivAt_id' _).fun_pow 2) (by positivity))
  rw [hder.deriv]
  field_simp
  ring

/-- For a phase shift ρ > 0, the derivative of the auxiliary function g with respect to ρ is ρ² sin ρ. -/
theorem auxiliary_function_deriv_eq_rho_sq_mul_sin (rho : ℝ) (hrho : 0 < rho) :
    deriv (fun rho ↦ 2 * rho * sin rho - rho ^ 2 * cos rho - 2 * (1 - cos rho)) rho = rho ^ 2 * sin rho := by
  have hder : HasDerivAt (fun rho ↦ 2 * rho * sin rho - rho ^ 2 * cos rho - 2 * (1 - cos rho)) _ rho :=
    ((((hasDerivAt_id' _).const_mul 2).fun_mul (hasDerivAt_id' _).sin).fun_sub (((hasDerivAt_id' _).fun_pow 2).fun_mul (hasDerivAt_id' _).cos)).fun_sub (((hasDerivAt_id' _).cos.const_sub 1).const_mul 2)
  rw [hder.deriv]
  ring

end SlopeOfVanDeHulstS
